import Mathlib

/-!
# Crossover force and mean free path of a copper relay contact

Two copper bodies at room temperature touch at one clean circular spot, without adhesion. The contact is plastic with uniform pressure, and the ballistic and diffusive resistances add. The contact resistance is then R = As/f + Bs/√f, where f is the contact force in micronewtons, As the ballistic coefficient and Bs the diffusive coefficient, both in ohms. The bulk resistivity is rs. In these terms the electron mean free path is 3π·rs·As/(16·Bs²), and the crossover force, at which the two resistance terms are equal, is (As/Bs)² in micronewtons. The number g is the relative calibration error of the force: the true forces are 1 + g times the nominal ones.
-/

open Real

namespace CrossoverForceAndMeanFreePath

/-- The derivative of the logarithm of the mean free path with respect to the logarithm of the ballistic coefficient is 1, with the resistivity and the diffusive coefficient held fixed. -/
theorem deriv_log_mean_free_path_wrt_log_ballistic_coefficient (rs As Bs : ℝ) (hrs : 0 < rs) (hAs : 0 < As) (hBs : 0 < Bs) :
    As * deriv (fun As ↦ log (3 * π * rs * As / (16 * Bs ^ 2))) As = 1 := by
  have hder : HasDerivAt (fun As ↦ log (3 * π * rs * As / (16 * Bs ^ 2))) _ As :=
    (((hasDerivAt_id' _).const_mul (3 * π * rs)).div_const (16 * Bs ^ 2)).log (by positivity)
  rw [hder.deriv]
  field_simp

/-- The derivative of the logarithm of the mean free path with respect to the logarithm of the diffusive coefficient is −2, with the resistivity and the ballistic coefficient held fixed. -/
theorem deriv_log_mean_free_path_wrt_log_diffusive_coefficient (rs As Bs : ℝ) (hrs : 0 < rs) (hAs : 0 < As) (hBs : 0 < Bs) :
    Bs * deriv (fun Bs ↦ log (3 * π * rs * As / (16 * Bs ^ 2))) Bs = -2 := by
  have hder : HasDerivAt (fun Bs ↦ log (3 * π * rs * As / (16 * Bs ^ 2))) _ Bs :=
    ((hasDerivAt_const _ (3 * π * rs * As)).fun_div (((hasDerivAt_id' _).fun_pow 2).const_mul 16) (by positivity)).log (by positivity)
  rw [hder.deriv]
  field_simp
  ring

/-- The derivative of the logarithm of the mean free path with respect to the logarithm of the resistivity is 1, with the ballistic and diffusive coefficients held fixed. -/
theorem deriv_log_mean_free_path_wrt_log_resistivity (rs As Bs : ℝ) (hrs : 0 < rs) (hAs : 0 < As) (hBs : 0 < Bs) :
    rs * deriv (fun rs ↦ log (3 * π * rs * As / (16 * Bs ^ 2))) rs = 1 := by
  have hder : HasDerivAt (fun rs ↦ log (3 * π * rs * As / (16 * Bs ^ 2))) _ rs :=
    ((((hasDerivAt_id' _).const_mul (3 * π)).mul_const As).div_const (16 * Bs ^ 2)).log (by positivity)
  rw [hder.deriv]
  field_simp

/-- When the ballistic coefficient is multiplied by 1 + g and the diffusive coefficient by √(1 + g), with g positive, the crossover force is multiplied by 1 + g. -/
theorem crossover_force_scales_with_force_calibration (g As Bs : ℝ) (hg : 0 < g) (hAs : 0 < As) (hBs : 0 < Bs) :
    ((1 + g) * As / (√(1 + g) * Bs)) ^ 2 = (1 + g) * (As / Bs) ^ 2 := by
  grind

end CrossoverForceAndMeanFreePath
